import Mathlib

/-!
# Bending energy in the closure of two wavy wafers

Two elastic thin plates with initial gap Aa·(1 + cos(ka·x)) slide freely while closing: Aa is the amplitude, La the wavelength, ka = 2π/La, x the position across the ridges. A plate stores rigidity × curvature²/2 per area; rigidity scales as thickness cubed. Da and Db are the plates' flexural rigidities, pa and pb their curvatures toward each other, t the first plate's share of total curvature. In formulas containing La, Da instead means the pair's combined rigidity (product over sum). rr multiplies one plate's thickness. th is ka times the half-width of the unloaded open span.

For a cubic (001) plate without strain along the ridges, ca, cb, cc are C₁₁, C₁₂, C₄₄, ea is the strain along x and ez the normal strain; there pa instead means C′, the stiffness along x at zero normal strain. All parameters are assumed positive.
-/

open Real

namespace BendingEnergyInTheClosureOf

/-- Twice the bending energy per area of the two plates equals the combined rigidity Da·Db/(Da + Db) times the squared total curvature, plus (Da·pa − Db·pb)²/(Da + Db). -/
theorem bending_energy_completed_square (Da Db pa pb : ℝ) (hDa : 0 < Da) (hDb : 0 < Db) (hpa : 0 < pa) (hpb : 0 < pb) :
    Da * pa ^ 2 + Db * pb ^ 2 = Da * Db / (Da + Db) * (pa + pb) ^ 2 + (Da * pa - Db * pb) ^ 2 / (Da + Db) := by
  field_simp
  ring

/-- At fixed total curvature, the derivative of the bending energy with respect to the first plate's share t vanishes at t = Db/(Da + Db). -/
theorem bending_energy_stationary_at_curvature_share (Da Db : ℝ) (hDa : 0 < Da) (hDb : 0 < Db) :
    deriv (fun t ↦ Da * t ^ 2 + Db * (1 - t) ^ 2) (Db / (Da + Db)) + 1 = 1 := by
  have hder : HasDerivAt (fun t ↦ Da * t ^ 2 + Db * (1 - t) ^ 2) _ (Db / (Da + Db)) :=
    (((hasDerivAt_id' _).fun_pow 2).const_mul Da).fun_add ((((hasDerivAt_id' _).const_sub 1).fun_pow 2).const_mul Db)
  rw [hder.deriv]
  field_simp
  ring

/-- When the first plate takes the fraction Db/(Da + Db) of the total curvature, its bending energy is that same fraction of the pair's energy computed with the combined rigidity. -/
theorem energy_share_equals_curvature_share (Da Db : ℝ) (hDa : 0 < Da) (hDb : 0 < Db) :
    Da * (Db / (Da + Db)) ^ 2 / (Da * Db / (Da + Db)) = Db / (Da + Db) := by
  field_simp

/-- With Da the combined rigidity, the mean bending energy per area at full closure, Da·Aa²·(2π/La)⁴/4, equals 4π⁴·Da·Aa²/La⁴. -/
theorem closure_energy_in_terms_of_wavelength (Aa La Da : ℝ) (hAa : 0 < Aa) (hLa : 0 < La) (hDa : 0 < Da) :
    Da * Aa ^ 2 * (2 * π / La) ^ 4 / 4 = 4 * π ^ 4 * Da * Aa ^ 2 / La ^ 4 := by
  ring

/-- For a strain ea along [110], whose in-plane tensor components in the cube axes are all ea/2, and a normal strain ez, twice the energy density of a cubic crystal equals C′·ea² + 2·C₁₂·ea·ez + C₁₁·ez², with C′ = (C₁₁ + C₁₂)/2 + C₄₄. -/
theorem cubic_energy_density_for_strain_along_110 (ca cb cc ea ez : ℝ) (hca : 0 < ca) (hcb : 0 < cb) (hcc : 0 < cc) (hea : 0 < ea)
    (hez : 0 < ez) :
    ca * (2 * (ea / 2) ^ 2 + ez ^ 2) + 2 * cb * ((ea / 2) ^ 2 + 2 * (ea / 2) * ez) + 4 * cc * (ea / 2) ^ 2 = ((ca + cb) / 2 + cc) * ea ^ 2 + 2 * cb * ea * ez + ca * ez ^ 2 := by
  ring

/-- Inserting the normal strain −C₁₂·ea/C₁₁, the value for zero normal stress, reduces twice the energy density to (C′ − C₁₂²/C₁₁)·ea². Here pa stands for C′. -/
theorem plate_modulus_at_zero_normal_stress (pa ca cb ea : ℝ) (hpa : 0 < pa) (hca : 0 < ca) (hcb : 0 < cb) (hea : 0 < ea) :
    pa * ea ^ 2 + 2 * cb * ea * ((-cb) * ea / ca) + ca * ((-cb) * ea / ca) ^ 2 = (pa - cb ^ 2 / ca) * ea ^ 2 := by
  field_simp
  ring

/-- At fixed amplitude and combined rigidity, La times the derivative with respect to La of the logarithm of the closure energy 4π⁴·Da·Aa²/La⁴ equals −4. -/
theorem closure_energy_wavelength_exponent_is_minus_four (Aa La Da : ℝ) (hAa : 0 < Aa) (hLa : 0 < La) (hDa : 0 < Da) :
    La * deriv (fun La ↦ log (4 * π ^ 4 * Da * Aa ^ 2 / La ^ 4)) La = -4 := by
  have hder : HasDerivAt (fun La ↦ log (4 * π ^ 4 * Da * Aa ^ 2 / La ^ 4)) _ La :=
    ((hasDerivAt_const _ (4 * π ^ 4 * Da * Aa ^ 2)).fun_div ((hasDerivAt_id' _).fun_pow 4) (by positivity)).log (by positivity)
  rw [hder.deriv]
  field_simp
  ring

/-- For two plates of equal rigidity Da, changing one rigidity to rr³·Da, as scaling its thickness by rr does, multiplies the combined rigidity Da/2 by 2·rr³/(1 + rr³). -/
theorem combined_rigidity_factor_on_scaling_one_thickness (Da rr : ℝ) (hDa : 0 < Da) (hrr : 0 < rr) :
    1 / (1 / (rr ^ 3 * Da) + 1 / Da) / (Da / 2) = 2 * rr ^ 3 / (1 + rr ^ 3) := by
  field_simp

/-- The slope of the initial gap profile at the edge x = th/ka of the open span, divided by the half-width th/ka, equals −Aa·ka²·sin(th)/th. This quotient is the constant curvature that matches the slope at that edge. -/
theorem open_span_curvature_from_edge_slope (th Aa ka : ℝ) (hth : 0 < th) (hAa : 0 < Aa) (hka : 0 < ka) :
    deriv (fun x ↦ Aa * (1 + cos (ka * x))) (th / ka) / (th / ka) = (-Aa) * ka ^ 2 * sin th / th := by
  have hder : HasDerivAt (fun x ↦ Aa * (1 + cos (ka * x))) _ (th / ka) :=
    (((hasDerivAt_id' _).const_mul ka).cos.const_add 1).const_mul Aa
  rw [hder.deriv]
  field_simp

end BendingEnergyInTheClosureOf
